import Mathlib

/-!
# Glide invariants of an insulator from Berry fluxes and Berry phases

Independent electrons fill bands below a gap in a crystal with glide symmetry (x,y,z)→(x+½,y,−z). On the planes k_z=0 and k_z=π (suffixes 0 and 1), occupied states split into glide sectors ±. The Berry phases along k_y at k_x=0 are gp0, gp1 (+ sector) and gm0, gm1 (− sector). With time reversal (T²=−1), be0, be1 sum the Wannier phases over one member of each + Kramers pair at k_x=π.

The Berry fluxes, integrated over the k_y circle, are Z (all occupied states, k_x=0, 0≤k_z≤π), X0, X1 (+ sector, 0≤k_x≤2π) and Y0, Y1 (+ sector, 0≤k_x≤π). Their expressions from Stokes' theorem are premises: Berry phase differences plus 2π·n for Z, and plus 2π·n0, 2π·n1 for X0, X1 (first theorem) or Y0, Y1 (second theorem). Physically integers, n, n0, n1 are taken as positive reals in the theorems.
-/

open Real

namespace GlideInvariantsOfAnInsulatorFrom

/-- With the fluxes Z = gp1 + gm1 − gp0 − gm0 + 2π·n, X0 = gm0 − gp0 + 2π·n0 and X1 = gm1 − gp1 + 2π·n1, for positive n, n0, n1, the Berry phases cancel in the glide invariant ν = (Z − X1 + X0 − 2(gp1 − gp0))/(2π), leaving ν = n − n1 + n0. -/
theorem berry_phases_cancel_in_glide_invariant (gp0 gm0 gp1 gm1 n n0 n1 : ℝ) (hn : 0 < n) (hn0 : 0 < n0) (hn1 : 0 < n1) :
    (gp1 + gm1 - gp0 - gm0 + 2 * π * n - (gm1 - gp1 + 2 * π * n1) + (gm0 - gp0 + 2 * π * n0) - 2 * (gp1 - gp0)) / (2 * π) = n - n1 + n0 := by
  field_simp
  ring

/-- With the fluxes of the time-reversal-symmetric case, Z = 2(gp1 − gp0) + 2π·n, Y0 = 2·be0 − gp0 + 2π·n0 and Y1 = 2·be1 − gp1 + 2π·n1, for positive n, n0, n1, the Berry and Wannier phases cancel in the invariant χ = (Z + 2(Y1 − Y0) − 4(be1 − be0))/(2π), leaving χ = n + 2(n1 − n0). -/
theorem phases_cancel_in_time_reversal_glide_invariant (gp0 gp1 be0 be1 n n0 n1 : ℝ) (hn : 0 < n) (hn0 : 0 < n0) (hn1 : 0 < n1) :
    (2 * (gp1 - gp0) + 2 * π * n + 2 * (2 * be1 - gp1 + 2 * π * n1 - (2 * be0 - gp0 + 2 * π * n0)) - 4 * (be1 - be0)) / (2 * π) = n + 2 * (n1 - n0) := by
  field_simp
  ring

end GlideInvariantsOfAnInsulatorFrom
